import Mathlib

/-!
# Surface step of a resist film dried over a line

A novolac resist film covers polysilicon lines of height b. When flow freezes, the film's top is flat and the solids volume fraction is p everywhere in the film. The film is then g thick over the line and g + b thick over the space beside it. Afterwards each column of film shrinks only vertically, without lateral exchange, and keeps its volume of solids. Drying ends at a uniform solids volume fraction s. The final surface heights above the substrate are b + p·g/s over the line and p·(g + b)/s over the space. The step is the height over the line minus the height over the space.
-/

open Real

namespace SurfaceStepOfAResistFilm

/-- The derivative of the final step with respect to the film thickness over the line at the freeze is zero. -/
theorem deriv_step_wrt_film_thickness_eq_zero (p s b g : ℝ) (hp : 0 < p) (hs : 0 < s) (hb : 0 < b) (hg : 0 < g) :
    deriv (fun g ↦ b + p * g / s - p * (g + b) / s) g = 0 := by
  have hder : HasDerivAt (fun g ↦ b + p * g / s - p * (g + b) / s) _ g :=
    ((((hasDerivAt_id' _).const_mul p).div_const s).const_add b).fun_sub ((((hasDerivAt_id' _).add_const b).const_mul p).div_const s)
  rw [hder.deriv]
  ring

/-- The derivative of the final step with respect to the solids fraction at the end of drying is p·b/s². -/
theorem deriv_step_wrt_final_solids_fraction (p s b g : ℝ) (hp : 0 < p) (hs : 0 < s) (hb : 0 < b) (hg : 0 < g) :
    deriv (fun s ↦ b + p * g / s - p * (g + b) / s) s = p * b / s ^ 2 := by
  have hder : HasDerivAt (fun s ↦ b + p * g / s - p * (g + b) / s) _ s :=
    (((hasDerivAt_const _ (p * g)).fun_div (hasDerivAt_id' _) (by positivity)).const_add b).fun_sub ((hasDerivAt_const _ (p * (g + b))).fun_div (hasDerivAt_id' _) (by positivity))
  rw [hder.deriv]
  ring

end SurfaceStepOfAResistFilm
